import Mathlib

/-!
# Surface scattering and the minimum thickness of a plating seed film

A metal seed film of thickness h carries a plating current. Its electrons obey the Boltzmann equation with bulk mean free path b; each surface reflects a fraction q specularly, the rest diffusely. For electrons leaving a surface with direction cosine μ to the normal, x = h/(bμ), y is the distance from that surface divided by h, and g(y) is the field-induced distribution divided by its bulk value.

The minimum thickness for sufficiently uniform plating satisfies hF = a, where F is film conductivity over bulk conductivity and a is the minimum thickness without surface scattering. For very thin films, F ≈ (3/4)·((1+q)/(1−q))·(h/b)·Lg is taken as given; Lg stands for ln(b/h), treated as an independent positive number. The thick-film formula 1/F = 1+s/h, with s = 3(1−q)b/8, misapplied when a ≪ s, gives h² ≈ a·s.
-/

open Real

namespace SurfaceScatteringAndTheMinimumThickness

/-- The distribution g(y) = 1 − (1−q)·exp(−xy)/(1 − q·exp(−x)) satisfies the Boltzmann equation across the film, (1/x)·dg/dy = 1 − g. -/
theorem distribution_solves_boltzmann_equation (x y q : ℝ) (hx : 0 < x) (hy : 0 < y) (hq : 0 < q) (hne : 1 - q * exp (-x) ≠ 0) :
    deriv (fun y ↦ 1 - (1 - q) * exp ((-x) * y) / (1 - q * exp (-x))) y / x = (1 - q) * exp ((-x) * y) / (1 - q * exp (-x)) := by
  have hder : HasDerivAt (fun y ↦ 1 - (1 - q) * exp ((-x) * y) / (1 - q * exp (-x))) _ y :=
    ((((hasDerivAt_id' _).const_mul (-x)).exp.const_mul (1 - q)).div_const (1 - q * exp (-x))).const_sub 1
  rw [hder.deriv]
  field_simp

/-- The same distribution satisfies g(0) = q·g(1): its value on leaving one surface is the specular fraction q times its value on reaching the other. -/
theorem distribution_satisfies_reflection_condition (x q : ℝ) (hx : 0 < x) (hq : 0 < q) (hne : 1 - q * exp (-x) ≠ 0) :
    1 - (1 - q) / (1 - q * exp (-x)) = q * (1 - (1 - q) * exp (-x) / (1 - q * exp (-x))) := by
  field_simp
  ring

/-- With the thin-film form F = (3/4)·((1+q)/(1−q))·(h/b)·Lg, substituting h² = 4(1−q)ab/(3(1+q)·Lg) into hF gives a, as the uniformity condition requires. -/
theorem thin_film_thickness_satisfies_uniformity_condition (a b Lg q : ℝ) (ha : 0 < a) (hb : 0 < b) (hLg : 0 < Lg) (hq : 0 < q) (hne : 1 - q ≠ 0) :
    3 / 4 * (1 + q) / (1 - q) * (4 * (1 - q) * a * b / (3 * (1 + q) * Lg)) / b * Lg = a := by
  field_simp

/-- The squared thickness a·s from the misapplied thick-film formula, divided by the thin-film squared thickness 4(1−q)ab/(3(1+q)·Lg), equals 9(1+q)·Lg/32. -/
theorem squared_thickness_ratio_of_misapplied_to_thin_film_formula (a b Lg q : ℝ) (ha : 0 < a) (hb : 0 < b) (hLg : 0 < Lg) (hq : 0 < q)
    (hne : 4 * (1 - q) * a * b / (3 * (1 + q) * Lg) ≠ 0) :
    a * 3 * (1 - q) * b / 8 / (4 * (1 - q) * a * b / (3 * (1 + q) * Lg)) = 9 * (1 + q) * Lg / 32 := by
  grind

end SurfaceScatteringAndTheMinimumThickness
